import Mathlib

/-!
# Oxidation of silicon in dry O₂ during a linear pressure rise

A silicon wafer that already carries an oxide layer is oxidised in pure, dry O₂ at constant temperature. O₂ dissolves at the outer oxide surface in equilibrium with the gas (Henry's law), diffuses through the oxide and reacts at the silicon interface at a rate first order in O₂. The flux is taken as uniform across the oxide at each instant.

In the first theorem, x is the oxide thickness, d the diffusivity of O₂ in the oxide, k the interface rate constant and g the O₂ concentration in the oxide at its outer surface.

In the second, the pressure is q + r·t, with t the time since the rise began, q the initial pressure and r the rate of rise. u is the initial oxide thickness and X the thickness at time t. a is 2d/k, and w is 2d times the Henry coefficient, divided by the number of O₂ molecules incorporated per volume of oxide.
-/

open Real

namespace OxidationOfSiliconInDryO

/-- With the O₂ concentration g / (1 + k·x/d) at the silicon interface, the diffusion flux through the oxide equals the reaction flux at the interface. -/
theorem diffusion_flux_eq_reaction_flux (x d k g : ℝ) (hx : 0 < x) (hd : 0 < d) (hk : 0 < k) (hg : 0 < g) :
    d * (g - g / (1 + k * x / d)) / x = k * g / (1 + k * x / d) := by
  field_simp
  ring

/-- For the oxide thickness X = −a/2 + √((u + a/2)² + w·(q·t + r·t²/2)) during a linear pressure rise, the product of (2X + a) and the time derivative of the thickness equals w times the pressure q + r·t. -/
theorem ramp_thickness_satisfies_growth_law (u a w t r q X : ℝ) (hu : 0 < u) (ha : 0 < a) (hw : 0 < w) (ht : 0 < t) (hr : 0 < r)
    (hq : 0 < q) (eX : X = (-a) / 2 + √((u + a / 2) ^ 2 + w * (q * t + r * t ^ 2 / 2))) :
    (2 * X + a) * deriv (fun t ↦ (-a) / 2 + √((u + a / 2) ^ 2 + w * (q * t + r * t ^ 2 / 2))) t = w * (q + r * t) := by
  subst eX
  have hder : HasDerivAt (fun t ↦ (-a) / 2 + √((u + a / 2) ^ 2 + w * (q * t + r * t ^ 2 / 2))) _ t :=
    ((((((hasDerivAt_id' _).const_mul q).fun_add ((((hasDerivAt_id' _).fun_pow 2).const_mul r).div_const 2)).const_mul w).const_add ((u + a / 2) ^ 2)).sqrt (by positivity)).const_add ((-a) / 2)
  rw [hder.deriv]
  field_simp
  ring

end OxidationOfSiliconInDryO
